import Mathlib

/-!
# Vibrations of a tetrahedral Si₄ spring model with one stiffened bond

Four Si atoms of mass m form a regular tetrahedron with a harmonic central spring of constant κ on each edge. One spring is stiffened by Δκ, and t = Δκ/κ > 0. The variable x = mω²/κ is the scaled squared vibrational frequency. Before stiffening, the nonzero eigenvalues are x = 1, 2 and 4, with multiplicities 2, 3 and 1. The bond vector of the stiffened spring has squared projections 1/3, 1 and 2/3 on these eigenspaces. By the matrix determinant lemma, taken here as given, the characteristic polynomial after stiffening is x⁶(x − 1)(x − 2)² times the factor (x − 1)(x − 2)(x − 4)[1 − t((1/3)/(x − 1) + 1/(x − 2) + (2/3)/(x − 4))], whose roots are the three shifted eigenvalues. The symbol pc denotes the cubic p(x) = x³ − (7 + 2t)x² + (14 + 9t)x − 8(1 + t).
-/

open Real

namespace VibrationsOfATetrahedralSiSpring

/-- The secular factor of the stiffened tetrahedron, written without poles and with weights 1/3, 1 and 2/3 for the levels 1, 2 and 4, multiplies out to the cubic p(x). -/
theorem secular_factor_eq_cubic (x t pc : ℝ) (hx : 0 < x) (ht : 0 < t)
    (epc : pc = x ^ 3 - (7 + 2 * t) * x ^ 2 + (14 + 9 * t) * x - 8 * (1 + t)) :
    (x - 1) * (x - 2) * (x - 4) - t * ((x - 2) * (x - 4) / 3 + (x - 1) * (x - 4) + 2 * (x - 1) * (x - 2) / 3) = pc := by
  subst epc
  ring

/-- At the unperturbed eigenvalue x = 1, the cubic p takes the value −t. -/
theorem secular_cubic_at_one (t : ℝ) (ht : 0 < t) :
    1 ^ 3 - (7 + 2 * t) * 1 ^ 2 + (14 + 9 * t) * 1 - 8 * (1 + t) = -t := by
  ring

/-- At the unperturbed eigenvalue x = 2, the cubic p takes the value 2t. -/
theorem secular_cubic_at_two (t : ℝ) (ht : 0 < t) :
    2 ^ 3 - (7 + 2 * t) * 2 ^ 2 + (14 + 9 * t) * 2 - 8 * (1 + t) = 2 * t := by
  ring

/-- At the unperturbed eigenvalue x = 4, that of the breathing mode, the cubic p takes the value −4t. -/
theorem secular_cubic_at_four (t : ℝ) (ht : 0 < t) :
    4 ^ 3 - (7 + 2 * t) * 4 ^ 2 + (14 + 9 * t) * 4 - 8 * (1 + t) = (-4) * t := by
  ring

end VibrationsOfATetrahedralSiSpring
